import Mathlib

/-!
# Tunnelling through a two-dimensional Dirac junction: transition phase and field sensitivity

A two-dimensional channel with two bands, gap E_g and velocity v, lies in a uniform junction field. Electrons tunnel between the bands.

In the time picture, the field sweeps each electron through the gap, and the half-gap couples two states. s1, s2, s3 and s4 are the times of four successive transitions between these states, counted from the centre of the sweep and multiplied by √(vqF/ħ), where q is the elementary charge and F the field magnitude. The electron is in the second state from s1 to s2 and from s3 to s4.

For the conductance, f is the field magnitude F and b = πE_g²/(4ħvq). At zero temperature and small bias, with the open modes covering all transverse wave numbers that contribute, the conductance is taken to be proportional to √f · exp(−b/f), with E_g and v fixed.
-/

open Real

namespace TunnellingThroughATwoDimensionalDirac

/-- The phase s2² − s1² + s4² − s3² of four transitions equals 2(x₁y₁ + x₂y₂) + (y₁ + y₂)². Here y₁ = s2 − s1 and y₂ = s4 − s3 are the intervals in the second state, x₁ = s1 is the first starting time, and x₂ = s3 − y₁ is the second one less the first interval. -/
theorem four_transition_phase_eq_intervals_and_shifted_starts (s1 s2 s3 s4 : ℝ) :
    s2 ^ 2 - s1 ^ 2 + s4 ^ 2 - s3 ^ 2 = 2 * (s1 * (s2 - s1) + (s3 - s2 + s1) * (s4 - s3)) + (s2 - s1 + s4 - s3) ^ 2 := by
  ring

/-- For a conductance proportional to √f · exp(−b/f), with b and f positive, the derivative of its logarithm with respect to the field f, multiplied by f, is 1/2 + b/f. -/
theorem log_log_slope_of_conductance_in_field (b f : ℝ) (hb : 0 < b) (hf : 0 < f) :
    f * deriv (fun f ↦ log (√f * exp ((-b) / f))) f = 1 / 2 + b / f := by
  have hder : HasDerivAt (fun f ↦ log (√f * exp ((-b) / f))) _ f :=
    (((hasDerivAt_id' _).sqrt (by positivity)).fun_mul ((hasDerivAt_const _ (-b)).fun_div (hasDerivAt_id' _) (by positivity)).exp).log (by positivity)
  rw [hder.deriv]
  field_simp
  rw [Real.sq_sqrt (by positivity)]
  ring

end TunnellingThroughATwoDimensionalDirac
